import Mathlib

/-!
# Voltage-to-current ratio and switching waveform of a saturated pull-up transistor

A p-channel transistor in saturation pulls up the output of an inverter at constant gate drive. Its current is I = IDSAT (1 + λV), where V is the source-to-drain voltage, counted positive, and IDSAT is the current extrapolated to V = 0. The supply voltage is VDD, and ep = λ·VDD. In the first theorem, v = V/VDD.

The second theorem follows the switching in time. The whole drain current charges a constant capacitance C from the output to ground, so C dV/dt = −I. Here u is the time since the start of switching in units of C·VDD/IDSAT, and wave is the value of V/VDD at time u, given by an exponential formula.
-/

open Real

namespace VoltageToCurrentRatioAndSwitching

/-- The ratio V/I, in units of VDD/IDSAT, is exactly v − ep·v² plus the remainder ep²·v³/(1 + ep·v). -/
theorem voltage_current_ratio_split (v ep : ℝ) (hv : 0 < v) (hep : 0 < ep) :
    v / (1 + ep * v) = v - ep * v ^ 2 + ep ^ 2 * v ^ 3 / (1 + ep * v) := by
  field_simp
  ring

/-- The exponential waveform satisfies the circuit equation in scaled form: the derivative of V/VDD with respect to the scaled time u is −(1 + ep·wave). -/
theorem exponential_waveform_satisfies_circuit_equation (u ep wave : ℝ) (hu : 0 < u) (hep : 0 < ep)
    (ewave : wave = ((1 + ep) * exp ((-ep) * u) - 1) / ep) :
    deriv (fun u ↦ ((1 + ep) * exp ((-ep) * u) - 1) / ep) u = -(1 + ep * wave) := by
  subst ewave
  have hder : HasDerivAt (fun u ↦ ((1 + ep) * exp ((-ep) * u) - 1) / ep) _ u :=
    ((((hasDerivAt_id' _).const_mul (-ep)).exp.const_mul (1 + ep)).sub_const 1).div_const ep
  rw [hder.deriv]
  field_simp
  ring

end VoltageToCurrentRatioAndSwitching
